import Mathlib

/-!
# A charged sphere levitated in a plasma sheath

A negatively charged conducting sphere (radius a, density rh) is above an electrode, under gravity gg and a static, locally uniform downward field of magnitude Ef; screening and other forces are neglected. ep is the vacuum permittivity, r the distance from the centre, mu the cosine of the angle from the upward vertical, sig the surface charge density. The potential is −U·a/r + Ef·(r − a³/r²)·mu, with −U the surface potential relative to the applied potential at the centre. The electric force divided by the weight is taken as 3·ep·U·Ef/(rh·gg·a²).

In the model sheath (thickness ss, voltage drop Vv), y is height/ss, the field magnitude is (2·Vv/ss)(1 − y), and the surface potential is −U·y, so there −U is its sheath-edge value. lam is a/a_max, where a_max² = 3·ep·U·Vv/(2·rh·gg·ss) is the squared largest levitated radius; acc is the upward acceleration divided by gg.
-/

open Real

namespace AChargedSphereLevitatedInA

/-- At r = a the potential −U·a/r + Ef·(r − a³/r²)·mu equals −U for every mu. -/
theorem potential_is_constant_on_sphere_surface (a U Ef mu : ℝ) (ha : 0 < a) (hU : 0 < U) (hEf : 0 < Ef) :
    (-U) * a / a + Ef * (a - a ^ 3 / a ^ 2) * mu = -U := by
  field_simp
  ring

/-- The surface charge density, given by −ep times the radial derivative of the potential at r = a, equals −ep·(U/a + 3·Ef·mu). -/
theorem surface_charge_density_is_monopole_plus_dipole (a U Ef ep mu sig : ℝ) (ha : 0 < a) (hU : 0 < U) (hEf : 0 < Ef) (hep : 0 < ep)
    (esig : sig = (-ep) * deriv (fun r ↦ (-U) * a / r + Ef * (r - a ^ 3 / r ^ 2) * mu) a) :
    sig = (-ep) * (U / a + 3 * Ef * mu) := by
  subst esig
  have hder : HasDerivAt (fun r ↦ (-U) * a / r + Ef * (r - a ^ 3 / r ^ 2) * mu) _ a :=
    ((hasDerivAt_const _ ((-U) * a)).fun_div (hasDerivAt_id' _) (by positivity)).fun_add ((((hasDerivAt_id' _).fun_sub ((hasDerivAt_const _ (a ^ 3)).fun_div ((hasDerivAt_id' _).fun_pow 2) (by positivity))).const_mul Ef).mul_const mu)
  rw [hder.deriv]
  field_simp
  ring

/-- With the linear sheath profiles of field and surface potential inserted, and a² = lam²·a_max², the ratio of electric force to weight minus one equals the reduced acceleration acc = 4·y·(1 − y)/lam² − 1. -/
theorem reduced_acceleration_in_model_sheath (U ep rh gg ss Vv y lam acc : ℝ) (hU : 0 < U) (hep : 0 < ep) (hrh : 0 < rh)
    (hgg : 0 < gg) (hss : 0 < ss) (hVv : 0 < Vv) (hy : 0 < y) (hlam : 0 < lam)
    (eacc : acc = 4 * y * (1 - y) / lam ^ 2 - 1) :
    3 * ep * (U * y) * (2 * Vv / ss) * (1 - y) / (rh * gg * lam ^ 2 * (3 * ep * U * Vv / (2 * rh * gg * ss))) - 1 = acc := by
  subst eacc
  field_simp
  ring

end AChargedSphereLevitatedInA
